import Mathlib

/-!
# Adsorption through a mobile transition state, site occupation and vibrational energy

An ideal gas at pressure ps is in contact with a surface of the same temperature, and t is the thermal energy k_BT. Molecules of mass w adsorb without dissociation or barrier, one per site of area As, and do not interact on the surface. Every molecule arriving over an empty site sticks.

hs is Planck's constant, Ls the thermal wavelength, and qr and qv are the rotational and vibrational partition functions of a gas molecule. The activity exp(μ/k_BT), with μ the chemical potential, is lamg when expressed through the pressure and lam as a free variable. The potential minimum of the adsorbed state lies Es below that of a gas molecule at rest; qa is the partition function of an adsorbed molecule, counted from its own minimum. thlam is the equilibrium coverage at activity lam. g is the energy quantum of a harmonic vibration.
-/

open Real

namespace AdsorptionThroughAMobileTransitionState

/-- The transition-state rate of adsorption on an empty site, with a transition state that moves freely in two dimensions and rotates and vibrates as in the gas, equals As · ps / √(2π · w · t). This is the rate at which ideal-gas molecules strike the site. -/
theorem transition_state_rate_eq_collision_rate (t w hs As ps qr qv Ls lamg : ℝ) (ht : 0 < t) (hw : 0 < w) (hhs : 0 < hs) (hAs : 0 < As)
    (hps : 0 < ps) (hqr : 0 < qr) (hqv : 0 < qv) (eLs : Ls = hs / √(2 * π * w * t))
    (elamg : lamg = ps * Ls ^ 3 / (t * qr * qv)) :
    lamg * (t / hs) * (As / Ls ^ 2) * qr * qv = As * ps / √(2 * π * w * t) := by
  subst elamg eLs
  field_simp

/-- If the coverage is the activity times the derivative of the logarithm of a site's grand partition function with respect to the activity, the ratio of occupied to empty sites is lam · qa · exp(Es/t). -/
theorem occupied_to_empty_ratio_from_grand_partition_function (t qa Es lam thlam : ℝ) (ht : 0 < t) (hqa : 0 < qa) (hEs : 0 < Es) (hlam : 0 < lam)
    (hne : 1 - thlam ≠ 0)
    (ethlam : thlam = lam * deriv (fun lam ↦ log (1 + lam * qa * exp (Es / t))) lam) :
    thlam / (1 - thlam) = lam * qa * exp (Es / t) := by
  subst ethlam
  have hder : HasDerivAt (fun lam ↦ log (1 + lam * qa * exp (Es / t))) _ lam :=
    ((((hasDerivAt_id' _).mul_const qa).mul_const (exp (Es / t))).const_add 1).log (by positivity)
  rw [hder.deriv]
  field_simp
  ring

/-- For a harmonic mode with the partition function 1/(2 sinh(g/(2t))), the mean energy, t² times the derivative of the logarithm of this function with respect to t, is (g/2) coth(g/(2t)). -/
theorem harmonic_mode_mean_energy (t g : ℝ) (ht : 0 < t) (hg : 0 < g) :
    t ^ 2 * deriv (fun t ↦ log (1 / (2 * sinh (g / (2 * t))))) t = g / 2 / tanh (g / (2 * t)) := by
  have hder : HasDerivAt (fun t ↦ log (1 / (2 * sinh (g / (2 * t))))) _ t :=
    ((hasDerivAt_const _ 1).fun_div (((hasDerivAt_const _ g).fun_div ((hasDerivAt_id' _).const_mul 2) (by positivity)).sinh.const_mul 2) (by positivity)).log (by positivity)
  rw [hder.deriv]
  simp only [Real.sinh_eq, Real.cosh_eq, Real.tanh_eq_sinh_div_cosh]
  field_simp
  ring

end AdsorptionThroughAMobileTransitionState
